import Mathlib

/-!
# Energy of an outer shell electron and the Hartree–Fock pair repulsion

An atom or ion has nuclear charge Z and N electrons (atomic units, nonrelativistic). N − 1 electrons occupy fixed orbitals inside a ball about the nucleus; the last occupies a spherical shell outside it, scaled at fixed shape. Here r is the shell's size, the reciprocal of its mean inverse distance from the nucleus. By scaling and Newton's theorem, the shell electron adds the energy D(r) = cs/r² − qs/r, where cs is its kinetic energy at r = 1 and qs = Z − N + 1 is the net charge of nucleus and core. Both are assumed positive.

The last theorem concerns the Hartree–Fock repulsion between two spin orbitals φ and ψ, taken as real. At position-and-spin points x and y, their values are a1 = φ(x), a2 = φ(y), b1 = ψ(x), b2 = ψ(y).
-/

open Real

namespace EnergyOfAnOuterShellElectron

/-- For positive cs and qs, the derivative of the shell energy cs/r² − qs/r with respect to r vanishes at r = 2·cs/qs. -/
theorem shell_energy_stationary_radius (cs qs : ℝ) (hcs : 0 < cs) (hqs : 0 < qs) :
    deriv (fun r ↦ cs / r ^ 2 - qs / r) (2 * cs / qs) = 0 := by
  have hder : HasDerivAt (fun r ↦ cs / r ^ 2 - qs / r) _ (2 * cs / qs) :=
    ((hasDerivAt_const _ cs).fun_div ((hasDerivAt_id' _).fun_pow 2) (by positivity)).fun_sub ((hasDerivAt_const _ qs).fun_div (hasDerivAt_id' _) (by positivity))
  rw [hder.deriv]
  grind

/-- For positive cs and qs, the shell energy at r = 2·cs/qs equals −qs²/(4·cs). -/
theorem shell_energy_at_stationary_radius (cs qs : ℝ) (hcs : 0 < cs) (hqs : 0 < qs) :
    cs / (2 * cs / qs) ^ 2 - qs / (2 * cs / qs) = (-qs ^ 2) / (4 * cs) := by
  field_simp
  ring

/-- For real orbital values, half the sum of the squares of φ(x)ψ(y) − ψ(x)φ(y) and of its counterpart with x and y swapped equals the Coulomb products φ(x)²ψ(y)² + φ(y)²ψ(x)² minus the exchange product 2φ(x)ψ(x)φ(y)ψ(y). -/
theorem antisymmetrised_squares_eq_coulomb_minus_exchange (a1 a2 b1 b2 : ℝ) :
    ((a1 * b2 - b1 * a2) ^ 2 + (a2 * b1 - b2 * a1) ^ 2) / 2 = a1 ^ 2 * b2 ^ 2 + a2 ^ 2 * b1 ^ 2 - 2 * a1 * b1 * a2 * b2 := by
  ring

end EnergyOfAnOuterShellElectron
